import Mathlib

/-!
# Surface energy and nucleation barrier of a box-shaped crystal on a substrate

A crystal on a flat substrate is modelled as a box with a square base of side a and height b. Its top and side faces cost the energy u per area. The contact face costs σ per area, which is the energy of the crystal–substrate interface minus that of the bare substrate it replaces. The sum s = u + σ is thus the energy of top and contact face together, per area of the base, and is taken to be positive. The Wulff body of this model is a box with base side 2·u and height s; the parameter t scales the copy of it that is added to the crystal. For a nucleus, w is the energy per length of the base perimeter, and q is the free energy gained per volume of the new phase. The other edges cost nothing.
-/

open Real

namespace SurfaceEnergyAndNucleationBarrierOf

/-- When the base side grows as a + 2·u·t and the height as b + s·t, the derivative of the box's volume with respect to t at t = 0 equals s·a² + 4·u·a·b, the surface energy of the box including its contact face. -/
theorem deriv_box_volume_eq_surface_energy (a b u s : ℝ) (ha : 0 < a) (hb : 0 < b) (hu : 0 < u) (hs : 0 < s) :
    deriv (fun t ↦ (a + 2 * u * t) ^ 2 * (b + s * t)) 0 = s * a ^ 2 + 4 * u * a * b := by
  have hder : HasDerivAt (fun t ↦ (a + 2 * u * t) ^ 2 * (b + s * t)) _ 0 :=
    ((((hasDerivAt_id' _).const_mul (2 * u)).const_add a).fun_pow 2).fun_mul (((hasDerivAt_id' _).const_mul s).const_add b)
  rw [hder.deriv]
  ring

/-- For a nucleus with the critical base side 4·u/q and height 2·s/q + w/u, the volume, surface and perimeter terms of the free energy add up to 16·u²·s/q² + 16·u·w/q. -/
theorem nucleus_free_energy_at_critical_size (u s w q : ℝ) (hu : 0 < u) (hs : 0 < s) (hw : 0 < w) (hq : 0 < q) :
    (-q) * (4 * u / q) ^ 2 * (2 * s / q + w / u) + s * (4 * u / q) ^ 2 + 4 * u * (4 * u / q) * (2 * s / q + w / u) + 4 * w * (4 * u / q) = 16 * u ^ 2 * s / q ^ 2 + 16 * u * w / q := by
  field_simp
  ring

end SurfaceEnergyAndNucleationBarrierOf
